import Mathlib

/-!
# Gerischer impedance of copper deposition from an ammine complex

A copper(II) ammine complex in solution releases free copper ions, which exchange with a flat copper electrode. The free ions diffuse in a half-space and recombine with ammonia with the pseudo-first-order constant k; the concentrations of complex and ammonia are uniform and constant. The Nernst equation holds at the surface, there is no mean current, and the potential is perturbed slightly at angular frequency ω.

In the first theorem, x is the free-ion concentration at the surface and kk its equilibrium value. The deviation of the potential from equilibrium is proportional to ln(x/kk).

In the second, q = √(1 + (ω/k)²). With Z the faradaic impedance and R_G its zero-frequency limit, (−Im Z/R_G)² = (q − 1)/(2q²).
-/

open Real

namespace GerischerImpedanceOfCopperDepositionFrom

/-- The derivative of the Nernst logarithm ln(x/kk) with respect to the surface concentration x, taken at the equilibrium concentration kk, is 1/kk. -/
theorem deriv_nernst_log_at_equilibrium (kk : ℝ) (hkk : 0 < kk) :
    deriv (fun x ↦ log (x / kk)) kk = 1 / kk := by
  have hder : HasDerivAt (fun x ↦ log (x / kk)) _ kk :=
    ((hasDerivAt_id' _).div_const kk).log (by positivity)
  rw [hder.deriv]
  field_simp

/-- The derivative of (−Im Z/R_G)², written as (q − 1)/(2q²), with respect to q is (2 − q)/(2q³). -/
theorem deriv_sq_normalized_im_impedance (q : ℝ) (hq : 0 < q) :
    deriv (fun q ↦ (q - 1) / (2 * q ^ 2)) q = (2 - q) / (2 * q ^ 3) := by
  have hder : HasDerivAt (fun q ↦ (q - 1) / (2 * q ^ 2)) _ q :=
    ((hasDerivAt_id' _).sub_const 1).fun_div (((hasDerivAt_id' _).fun_pow 2).const_mul 2) (by positivity)
  rw [hder.deriv]
  field_simp
  ring

end GerischerImpedanceOfCopperDepositionFrom
